import Mathlib

/-!
# Thermal pressure and adiabatic-isothermal ratios for a model solid

A model solid has temperature t, volume v, pressure p = b·t − k·log v and entropy s = cv·log t + b·v, in suitable units. Here b is the derivative of pressure with respect to temperature at fixed volume, k the isothermal bulk modulus and cv the heat capacity at constant volume, all constant. At given p and t the volume is vol = exp((b·t − p)/k). From it follow the thermal expansion coefficient expn = (∂vol/∂t)/vol at fixed p, and the isothermal bulk modulus KTm = −vol/(∂vol/∂p) at fixed t.

Separately, a harmonic oscillator has the characteristic temperature th = exp(−r·v), where r = −d(log th)/dv is constant. With Boltzmann's constant set to 1, its free energy is t·log(2·sinh(th/(2·t))). Uv is its mean energy, zero-point part included, and Pv stands for r·Uv.
-/

open Real

namespace ThermalPressureAndAdiabaticIsothermalRatios

/-- For the model solid, the thermal expansion coefficient times the isothermal bulk modulus equals the derivative of pressure with respect to temperature at fixed volume. -/
theorem expansion_mul_bulk_modulus_eq_thermal_pressure_coeff (t v b k p vol KTm expn : ℝ) (ht : 0 < t) (hv : 0 < v) (hb : 0 < b) (hk : 0 < k)
    (hp : 0 < p) (hne : deriv (fun p ↦ exp ((b * t - p) / k)) p ≠ 0)
    (evol : vol = exp ((b * t - p) / k))
    (eKTm : KTm = (-vol) / deriv (fun p ↦ exp ((b * t - p) / k)) p)
    (eexpn : expn = deriv (fun t ↦ exp ((b * t - p) / k)) t / vol) :
    expn * KTm = deriv (fun t ↦ b * t - k * log v) t := by
  subst eexpn eKTm evol
  have hder1 : HasDerivAt (fun t ↦ exp ((b * t - p) / k)) _ t :=
    ((((hasDerivAt_id' _).const_mul b).sub_const p).div_const k).exp
  have hder2 : HasDerivAt (fun p ↦ exp ((b * t - p) / k)) _ p :=
    (((hasDerivAt_id' _).const_sub (b * t)).div_const k).exp
  have hder3 : HasDerivAt (fun t ↦ b * t - k * log v) _ t :=
    ((hasDerivAt_id' _).const_mul b).sub_const (k * log v)
  rw [hder1.deriv, hder2.deriv, hder3.deriv]
  field_simp

/-- For the model solid, the ratio of the heat capacities at constant pressure and constant volume is 1 + αγT. Here α is the thermal expansion coefficient, T the temperature, and γ the Grüneisen parameter, written as volume times α times the isothermal bulk modulus, divided by the heat capacity at constant volume. -/
theorem heat_capacity_ratio_eq_one_add_expansion_mul_gruneisen_mul_temp (t b k p cv vol KTm expn : ℝ) (ht : 0 < t) (hb : 0 < b) (hk : 0 < k) (hp : 0 < p)
    (hcv : 0 < cv) (hne : deriv (fun p ↦ exp ((b * t - p) / k)) p ≠ 0)
    (evol : vol = exp ((b * t - p) / k))
    (eKTm : KTm = (-vol) / deriv (fun p ↦ exp ((b * t - p) / k)) p)
    (eexpn : expn = deriv (fun t ↦ exp ((b * t - p) / k)) t / vol) :
    t * deriv (fun t ↦ cv * log t + b * exp ((b * t - p) / k)) t / cv = 1 + expn * (vol * expn * KTm / cv) * t := by
  subst eexpn eKTm evol
  have hder1 : HasDerivAt (fun t ↦ cv * log t + b * exp ((b * t - p) / k)) _ t :=
    (((hasDerivAt_id' _).log (by positivity)).const_mul cv).fun_add (((((hasDerivAt_id' _).const_mul b).sub_const p).div_const k).exp.const_mul b)
  have hder2 : HasDerivAt (fun t ↦ exp ((b * t - p) / k)) _ t :=
    ((((hasDerivAt_id' _).const_mul b).sub_const p).div_const k).exp
  have hder3 : HasDerivAt (fun p ↦ exp ((b * t - p) / k)) _ p :=
    (((hasDerivAt_id' _).const_sub (b * t)).div_const k).exp
  rw [hder1.deriv, hder2.deriv, hder3.deriv]
  field_simp

/-- For the model solid, the ratio of the adiabatic to the isothermal bulk modulus is 1 + αγT, with the expansion coefficient α = b/k, the Grüneisen parameter γ = b·v/cv and the temperature T = exp((s − b·v)/cv) at entropy s. -/
theorem bulk_modulus_ratio_eq_one_add_expansion_mul_gruneisen_mul_temp (v b k s cv : ℝ) (hv : 0 < v) (hb : 0 < b) (hk : 0 < k) (hs : 0 < s) (hcv : 0 < cv) :
    (-v) * deriv (fun v ↦ b * exp ((s - b * v) / cv) - k * log v) v / k = 1 + b / k * (b * v / cv) * exp ((s - b * v) / cv) := by
  have hder : HasDerivAt (fun v ↦ b * exp ((s - b * v) / cv) - k * log v) _ v :=
    (((((hasDerivAt_id' _).const_mul b).const_sub s).div_const cv).exp.const_mul b).fun_sub (((hasDerivAt_id' _).log (by positivity)).const_mul k)
  rw [hder.deriv]
  field_simp
  ring

/-- For the oscillator, the pressure, which is minus the derivative of the free energy with respect to volume at fixed temperature, equals r times the mean energy. -/
theorem oscillator_pressure_eq_rate_mul_energy (t v r th Uv Pv : ℝ) (ht : 0 < t) (hv : 0 < v) (hr : 0 < r) (eth : th = exp ((-r) * v))
    (eUv : Uv = th / (2 * tanh (th / (2 * t)))) (ePv : Pv = r * Uv) :
    -deriv (fun v ↦ t * log (2 * sinh (exp ((-r) * v) / (2 * t)))) v = Pv := by
  subst ePv eUv eth
  have hder : HasDerivAt (fun v ↦ t * log (2 * sinh (exp ((-r) * v) / (2 * t)))) _ v :=
    (((((hasDerivAt_id' _).const_mul (-r)).exp.div_const (2 * t)).sinh.const_mul 2).log (by positivity)).const_mul t
  rw [hder.deriv]
  rw [Real.tanh_eq_sinh_div_cosh]
  field_simp

end ThermalPressureAndAdiabaticIsothermalRatios
